import Mathlib

/-!
# Thermal runaway threshold behind a series resistance

A path at temperature T has conductance G = Gp·exp(−θ/T), with activation temperature θ. It loses heat through a thermal resistance Rth to surroundings at T₀ < θ/4. A source holds voltage U across the path and a series resistance Rs whose heat does not reach the path. Gp, θ, Rth and Rs are constant. The heating power is P = GU²/(1+x)², where x = Rs·G. Steady states obey T−T₀ = Rth·P and are stable while the gain Rth·dP/dT is below 1. For Rs = 0 the gain is f = θ(T−T₀)/T², first reaching 1 at temperature Tc and voltage Vc.

The symbols are t = T/T₀, a = θ/T₀, r = Rs·Gp, q = √(1−4T₀/θ) (so θ/T₀ = 4/(1−q²)), z = Rs·G(Tc) and y = (T−Tc)/(Tc−T₀). For z ≪ q², the second-order steady-state expansion U/Vc ≈ 1+z+zy−qy²/4 is taken as given.
-/

open Real

namespace ThermalRunawayThresholdBehindASeries

/-- The critical temperature without series resistance, Tc = (θ/2)(1 − q), satisfies Tc/T₀ = 2/(1 + q). -/
theorem critical_temperature_ratio_eq (q : ℝ) (hq : 0 < q) (hne : 1 - q ^ 2 ≠ 0) :
    4 / (1 - q ^ 2) * (1 - q) / 2 = 2 / (1 + q) := by
  field_simp
  ring

/-- The fixed-voltage gain f = θ(T − T₀)/T² equals 1 at T/T₀ = 2/(1 + q). -/
theorem fixed_voltage_gain_eq_one_at_critical_temperature (q : ℝ) (hq : 0 < q) (hne : 1 - q ^ 2 ≠ 0) :
    4 / (1 - q ^ 2) * (2 / (1 + q) - 1) / (2 / (1 + q)) ^ 2 = 1 := by
  field_simp
  ring

/-- At fixed source voltage, the steady-state gain (T − T₀)(dP/dT)/P equals the fixed-voltage gain a(t − 1)/t² times (1 − x)/(1 + x), where x = r·exp(−a/t). -/
theorem gain_with_series_resistance (t a r : ℝ) (ht : 0 < t) (ha : 0 < a) (hr : 0 < r) :
    deriv (fun t ↦ exp ((-a) / t) / (1 + r * exp ((-a) / t)) ^ 2) t * (t - 1) / (exp ((-a) / t) / (1 + r * exp ((-a) / t)) ^ 2) = a * (t - 1) / t ^ 2 * (1 - r * exp ((-a) / t)) / (1 + r * exp ((-a) / t)) := by
  have hder : HasDerivAt (fun t ↦ exp ((-a) / t) / (1 + r * exp ((-a) / t)) ^ 2) _ t :=
    ((hasDerivAt_const _ (-a)).fun_div (hasDerivAt_id' _) (by positivity)).exp.fun_div (((((hasDerivAt_const _ (-a)).fun_div (hasDerivAt_id' _) (by positivity)).exp.const_mul r).const_add 1).fun_pow 2) (by positivity)
  rw [hder.deriv]
  field_simp
  ring

/-- The second-order expression for the source voltage U/Vc has zero derivative with respect to the scaled temperature shift y at y = 2z/q. -/
theorem second_order_source_voltage_stationary (q z : ℝ) (hq : 0 < q) (hz : 0 < z) :
    deriv (fun y ↦ 1 + z + z * y - q * y ^ 2 / 4) (2 * z / q) = 0 := by
  have hder : HasDerivAt (fun y ↦ 1 + z + z * y - q * y ^ 2 / 4) _ (2 * z / q) :=
    (((hasDerivAt_id' _).const_mul z).const_add (1 + z)).fun_sub ((((hasDerivAt_id' _).fun_pow 2).const_mul q).div_const 4)
  rw [hder.deriv]
  grind

/-- At its stationary point y = 2z/q, which marks the threshold, the second-order expression for U/Vc equals 1 + z + z²/q. -/
theorem second_order_source_voltage_at_threshold (q z : ℝ) (hq : 0 < q) (hz : 0 < z) :
    1 + z + z * (2 * z / q) - q * (2 * z / q) ^ 2 / 4 = 1 + z + z ^ 2 / q := by
  field_simp
  ring

end ThermalRunawayThresholdBehindASeries
